import Mathlib

/-!
# Curvatures at a saddle point and identities for the collinear H₃ LEPS surface

At a saddle of a planar potential V(x,y), the Hessian eigenvalues are aa = −p < 0 along x and bb > 0 along y; cc = ∂³V/∂x²∂y there. The steepest-descent path and the gradient extremal (where the gradient is a Hessian eigenvector) tangent to the x axis have curvatures gamD and gamE, counted positive towards increasing y, whose formulas are assumed.

In collinear H₃, with atomic mass M and resting centre of mass, u1, u2 are the time derivatives of the neighbour distances r₁, r₂; r₃ = r₁+r₂. The London–Eyring–Polanyi–Sato (LEPS) energy is Q₁+Q₂+Q₃−√(½[(J₁−J₂)²+(J₂−J₃)²+(J₃−J₁)²]), with Qᵢ = Q(rᵢ), Jᵢ = J(rᵢ) and
Q = D[(3+S)z²−(2+6S)z]/(4(1+S)),
J = D[(1+3S)z²−(6+2S)z]/(4(1+S)).
Here D is the well depth, ss is the parameter S, zz is z = exp(−β(r−r₀)) with constants β and r₀, and t1, t2, t3 stand for J₁, J₂, J₃.
-/

open Real

namespace CurvaturesAtASaddlePointAnd

/-- At a saddle with aa < 0 < bb and cc > 0, given gamD = cc/(2aa − bb) and gamE = cc(aa + bb)/(bb(aa − bb)), the curvature of the gradient extremal minus that of the descent path is 2aa²cc/(bb(aa − bb)(2aa − bb)). -/
theorem extremal_minus_descent_curvature_at_saddle (p bb cc aa gamD gamE : ℝ) (hp : 0 < p) (hbb : 0 < bb) (hcc : 0 < cc)
    (hne : 2 * aa - bb ≠ 0) (hne1 : bb * (aa - bb) ≠ 0)
    (hne2 : bb * (aa - bb) * (2 * aa - bb) ≠ 0) (eaa : aa = -p)
    (egamD : gamD = cc / (2 * aa - bb)) (egamE : gamE = cc * (aa + bb) / (bb * (aa - bb))) :
    gamE - gamD = 2 * aa ^ 2 * cc / (bb * (aa - bb) * (2 * aa - bb)) := by
  subst egamE egamD eaa
  grind

/-- For positive u1 and u2, three atoms with velocities −(2u1 + u2)/3, (u1 − u2)/3 and (u1 + 2u2)/3 have a kinetic energy, divided by M, of (u1² + u1·u2 + u2²)/3. -/
theorem kinetic_energy_in_neighbour_distance_rates (u1 u2 : ℝ) (hu1 : 0 < u1) (hu2 : 0 < u2) :
    (((2 * u1 + u2) / 3) ^ 2 + ((u1 - u2) / 3) ^ 2 + ((u1 + 2 * u2) / 3) ^ 2) / 2 = (u1 ^ 2 + u1 * u2 + u2 ^ 2) / 3 := by
  ring

/-- For positive u1 and u2, the kinetic energy divided by M, (u1² + u1·u2 + u2²)/3, equals half the sum of the squares of (u1 − u2)/√6 and (u1 + u2)/√2, the velocities of the antisymmetric and symmetric stretch coordinates. -/
theorem kinetic_energy_diagonal_in_stretch_coordinates (u1 u2 : ℝ) (hu1 : 0 < u1) (hu2 : 0 < u2) :
    (u1 ^ 2 + u1 * u2 + u2 ^ 2) / 3 = (((u1 - u2) / √6) ^ 2 + ((u1 + u2) / √2) ^ 2) / 2 := by
  grind

/-- For positive t1, t2 and t3, the expression under the LEPS square root equals (t3 − (t1 + t2)/2)² + ¾(t1 − t2)². -/
theorem leps_radicand_as_sum_of_two_squares (t1 t2 t3 : ℝ) (ht1 : 0 < t1) (ht2 : 0 < t2) (ht3 : 0 < t3) :
    ((t1 - t2) ^ 2 + (t2 - t3) ^ 2 + (t3 - t1) ^ 2) / 2 = (t3 - (t1 + t2) / 2) ^ 2 + 3 / 4 * (t1 - t2) ^ 2 := by
  ring

/-- For positive z and S, the sum of Q and J at the same distance, divided by D, equals the Morse form z² − 2z, independent of S. -/
theorem leps_q_plus_j_is_morse_form (zz ss : ℝ) (hzz : 0 < zz) (hss : 0 < ss) :
    ((3 + ss) * zz ^ 2 - (2 + 6 * ss) * zz + (1 + 3 * ss) * zz ^ 2 - (6 + 2 * ss) * zz) / (4 * (1 + ss)) = zz ^ 2 - 2 * zz := by
  field_simp
  ring

end CurvaturesAtASaddlePointAnd
